import Mathlib

/-!
# Direct and global (Drachman) estimates of the 1s contact density from trial functions

One electron is bound to a fixed nucleus of charge Z (atomic units, potential V=−Z/r, Hamiltonian H). The 1s state has energy −Z²/2 and contact density Z³/π. For a normalised trial function φ with energy E=⟨H⟩, the direct estimate of the contact density is d=φ(0)². Drachman's identity gives the global estimate D=⟨(E−V)/r⟩/π−G/(2π), where G=∫|∇φ|²/r d³r. The theorems are algebraic steps that take the following values as given.

For φ proportional to exp(−ζr) with ζ=Z(1+t), t is the relative deviation of the exponent from Z. Here E=ζ²/2−Zζ, d=ζ³/π and D=Zζ²/π.

For the Gaussian φ=s^(3/2)·exp(−ar²), the parameter s is √(2a/π). Here d=s³, E=3a/2−2Zs, ⟨1/r⟩=2s, ⟨1/r²⟩=4a, ⟨r⟩=s/a and G=4as. In the Gaussian theorems πs²/2 stands for a, and 3πs/4 stands for Z, which is the condition for minimum energy.
-/

open Real

namespace DirectAndGlobalDrachmanEstimatesOf

/-- For the exponential trial function with ζ = Z(1+t), the energy ζ²/2 − Zζ exceeds the 1s energy −Z²/2 by Z²t²/2. -/
theorem exponential_trial_energy_error (Z t : ℝ) (hZ : 0 < Z) :
    (Z * (1 + t)) ^ 2 / 2 - Z * (Z * (1 + t)) + Z ^ 2 / 2 = Z ^ 2 * t ^ 2 / 2 := by
  ring

/-- For ζ = Z(1+t), the global estimate Zζ²/π has the relative error 2t + t² with respect to the 1s contact density Z³/π. -/
theorem exponential_trial_global_estimate_relative_error (Z t : ℝ) (hZ : 0 < Z) :
    Z * (Z * (1 + t)) ^ 2 / Z ^ 3 - 1 = 2 * t + t ^ 2 := by
  field_simp
  ring

/-- For ζ = Z(1+t), the direct estimate ζ³/π has the relative error 3t + 3t² + t³ with respect to the 1s contact density Z³/π. -/
theorem exponential_trial_direct_estimate_relative_error (Z t : ℝ) (hZ : 0 < Z) :
    (Z * (1 + t)) ^ 3 / Z ^ 3 - 1 = 3 * t + 3 * t ^ 2 + t ^ 3 := by
  field_simp
  ring

/-- For the Gaussian of minimum energy, the global estimate D = (2sE + 4aZ − 2as)/π equals (3π − 5)/2 times the direct estimate s³. -/
theorem gaussian_global_estimate_at_energy_minimum (s : ℝ) (hs : 0 < s) :
    (2 * s * (3 * (π * s ^ 2 / 2) / 2 - 2 * (3 * π * s / 4) * s) + 4 * (π * s ^ 2 / 2) * (3 * π * s / 4) - 2 * (π * s ^ 2 / 2) * s) / π = (3 * π - 5) * s ^ 3 / 2 := by
  field_simp
  ring

/-- For the Gaussian of minimum energy, the expression (2sE − 6as + 2as + 4aZ)/π for the weighted residual (1/π)∫(φ/r)(E − H)φ d³r equals (3π − 7)s³/2. -/
theorem gaussian_weighted_residual_at_energy_minimum (s : ℝ) (hs : 0 < s) :
    (2 * s * (3 * (π * s ^ 2 / 2) / 2 - 2 * (3 * π * s / 4) * s) - 6 * (π * s ^ 2 / 2) * s + 2 * (π * s ^ 2 / 2) * s + 4 * (π * s ^ 2 / 2) * (3 * π * s / 4)) / π = (3 * π - 7) * s ^ 3 / 2 := by
  field_simp
  ring

end DirectAndGlobalDrachmanEstimatesOf
